import Mathlib

/-!
# Flow conservation of timing multipliers in gate sizing

Gate sizing minimises the arrival time aT at the sink t of a timing graph, subject to aᵢ + dᵢⱼ ≤ aⱼ on every arc. A model carry-skip adder has source 0 (arrival time zero), carry nodes 1 and 2 (arrival times a1, a2) and arcs 0→1, 0→2, 1→2, 1→t, 2→t, with delays d01, d02, d12, d1t, d2t and Lagrange multipliers l01, l02, l12, l1t, l2t. The Lagrangian is aT + Σ lᵢⱼ(aᵢ + dᵢⱼ − aⱼ). Multipliers forming a conserved unit flow are parametrised by u = l1t and v = l12.

A gate's normalised delay is its stage effort (logical effort × load / input capacitance) plus a constant parasitic delay. In an unbranched chain, xp and xk are the input capacitances of two consecutive gates, gp and gk their logical efforts, and xn the second gate's load.
-/

open Real

namespace FlowConservationOfTimingMultipliersIn

/-- The derivative of the adder's Lagrangian with respect to the arrival time a1 is the multiplier outflow of carry node 1 minus its inflow, l12 + l1t − l01. -/
theorem lagrangian_deriv_first_carry_eq_outflow_sub_inflow (a1 a2 aT d01 d02 d12 d1t d2t l01 l02 l12 l1t l2t : ℝ) :
    deriv (fun a1 ↦ aT + l01 * (d01 - a1) + l02 * (d02 - a2) + l12 * (a1 + d12 - a2) + l1t * (a1 + d1t - aT) + l2t * (a2 + d2t - aT)) a1 = l12 + l1t - l01 := by
  have hder : HasDerivAt (fun a1 ↦ aT + l01 * (d01 - a1) + l02 * (d02 - a2) + l12 * (a1 + d12 - a2) + l1t * (a1 + d1t - aT) + l2t * (a2 + d2t - aT)) _ a1 :=
    (((((((hasDerivAt_id' _).const_sub d01).const_mul l01).const_add aT).add_const (l02 * (d02 - a2))).fun_add ((((hasDerivAt_id' _).add_const d12).sub_const a2).const_mul l12)).fun_add ((((hasDerivAt_id' _).add_const d1t).sub_const aT).const_mul l1t)).add_const (l2t * (a2 + d2t - aT))
  rw [hder.deriv]
  ring

/-- The derivative of the adder's Lagrangian with respect to the arrival time a2 is the multiplier outflow of carry node 2 minus its inflow, l2t − l02 − l12. -/
theorem lagrangian_deriv_second_carry_eq_outflow_sub_inflow (a1 a2 aT d01 d02 d12 d1t d2t l01 l02 l12 l1t l2t : ℝ) :
    deriv (fun a2 ↦ aT + l01 * (d01 - a1) + l02 * (d02 - a2) + l12 * (a1 + d12 - a2) + l1t * (a1 + d1t - aT) + l2t * (a2 + d2t - aT)) a2 = l2t - l02 - l12 := by
  have hder : HasDerivAt (fun a2 ↦ aT + l01 * (d01 - a1) + l02 * (d02 - a2) + l12 * (a1 + d12 - a2) + l1t * (a1 + d1t - aT) + l2t * (a2 + d2t - aT)) _ a2 :=
    ((((((hasDerivAt_id' _).const_sub d02).const_mul l02).const_add (aT + l01 * (d01 - a1))).fun_add (((hasDerivAt_id' _).const_sub (a1 + d12)).const_mul l12)).add_const (l1t * (a1 + d1t - aT))).fun_add ((((hasDerivAt_id' _).add_const d2t).sub_const aT).const_mul l2t)
  rw [hder.deriv]
  ring

/-- The derivative of the adder's Lagrangian with respect to the sink's arrival time aT is 1 minus the multiplier inflow of the sink, 1 − l1t − l2t. -/
theorem lagrangian_deriv_sink_eq_one_sub_inflow (a1 a2 aT d01 d02 d12 d1t d2t l01 l02 l12 l1t l2t : ℝ) :
    deriv (fun aT ↦ aT + l01 * (d01 - a1) + l02 * (d02 - a2) + l12 * (a1 + d12 - a2) + l1t * (a1 + d1t - aT) + l2t * (a2 + d2t - aT)) aT = 1 - l1t - l2t := by
  have hder : HasDerivAt (fun aT ↦ aT + l01 * (d01 - a1) + l02 * (d02 - a2) + l12 * (a1 + d12 - a2) + l1t * (a1 + d1t - aT) + l2t * (a2 + d2t - aT)) _ aT :=
    (((((hasDerivAt_id' _).add_const (l01 * (d01 - a1))).add_const (l02 * (d02 - a2))).add_const (l12 * (a1 + d12 - a2))).fun_add (((hasDerivAt_id' _).const_sub (a1 + d1t)).const_mul l1t)).fun_add (((hasDerivAt_id' _).const_sub (a2 + d2t)).const_mul l2t)
  rw [hder.deriv]
  ring

/-- For the conserved unit flow l01 = u + v, l02 = 1 − u − v, l12 = v, l1t = u, l2t = 1 − u, the arrival times cancel from the adder's Lagrangian. It equals the sum of the arc delays weighted by their multipliers. -/
theorem lagrangian_eq_weighted_delay_sum_of_unit_flow (a1 a2 aT d01 d02 d12 d1t d2t u v : ℝ) :
    aT + (u + v) * (d01 - a1) + (1 - u - v) * (d02 - a2) + v * (a1 + d12 - a2) + u * (a1 + d1t - aT) + (1 - u) * (a2 + d2t - aT) = (u + v) * d01 + (1 - u - v) * d02 + v * d12 + u * d1t + (1 - u) * d2t := by
  ring

/-- For two consecutive gates in an unbranched chain, with positive capacitances and logical efforts, xk times the derivative of their summed stage efforts with respect to xk equals the first gate's stage effort gp·xk/xp minus the second gate's stage effort gk·xn/xk. -/
theorem log_size_deriv_of_effort_sum_eq_effort_difference (xp xk xn gp gk : ℝ) (hxp : 0 < xp) (hxk : 0 < xk) (hxn : 0 < xn) (hgp : 0 < gp)
    (hgk : 0 < gk) :
    xk * deriv (fun xk ↦ gp * xk / xp + gk * xn / xk) xk = gp * xk / xp - gk * xn / xk := by
  have hder : HasDerivAt (fun xk ↦ gp * xk / xp + gk * xn / xk) _ xk :=
    (((hasDerivAt_id' _).const_mul gp).div_const xp).fun_add ((hasDerivAt_const _ (gk * xn)).fun_div (hasDerivAt_id' _) (by positivity))
  rw [hder.deriv]
  field_simp
  ring

end FlowConservationOfTimingMultipliersIn
